import Mathlib

/-!
# Germanium deposition from GeI₂: conductance and limitation by the product GeI₄

Germanium deposits by 2 GeI₂(g) = Ge(s) + GeI₄(g) in a steady isothermal state. The gases are ideal, dilute, transported independently from a reservoir, and in equilibrium with the solid at its surface.

P2 is the bulk GeI₂ pressure, H2 and H4 are the mass-transfer coefficients of GeI₂ and GeI₄, th = RT, ks = K/p° (equilibrium constant over standard pressure), and x is the deposition flux. With p₄ the bulk GeI₄ pressure, g2 = H2·P2/th and g4 = H4·p₄/th are the fluxes each gas would deliver to a surface at zero partial pressure.

To first order in the affinity A, the flux is G·A/th. The conductance is G = 1/r, and the resistance r = 4/g2 + 1/g4 sums the GeI₂ and GeI₄ terms. At bulk equilibrium p₄ = ks·P2². The crossover pressure is p* = H2/(4·H4·ks). All variables are positive.
-/

open Real

namespace GermaniumDepositionFromGeiConductanceAnd

/-- At fixed g2, the logarithmic derivative g4·∂(ln G)/∂g4 of the conductance equals the share of GeI₄ in the total resistance, (1/g4)/(4/g2 + 1/g4). -/
theorem log_conductance_sensitivity_eq_product_share (g2 g4 : ℝ) (hg2 : 0 < g2) (hg4 : 0 < g4) :
    g4 * deriv (fun g4 ↦ -log (4 / g2 + 1 / g4)) g4 = 1 / g4 / (4 / g2 + 1 / g4) := by
  have hder : HasDerivAt (fun g4 ↦ -log (4 / g2 + 1 / g4)) _ g4 :=
    ((((hasDerivAt_const _ 1).fun_div (hasDerivAt_id' _) (by positivity)).const_add (4 / g2)).log (by positivity)).fun_neg
  rw [hder.deriv]
  field_simp
  ring

/-- With the equilibrium pressure p₄ = ks·P2² inserted in the resistance, the conductance equals (H2·P2/(4·th))·P2/(P2 + p*). -/
theorem conductance_on_equilibrium_curve (P2 H2 H4 ks th : ℝ) (hP2 : 0 < P2) (hH2 : 0 < H2) (hH4 : 0 < H4) (hks : 0 < ks)
    (hth : 0 < th) :
    1 / (th * (4 / (H2 * P2) + 1 / (H4 * ks * P2 ^ 2))) = H2 * P2 / (4 * th) * P2 / (P2 + H2 / (4 * H4 * ks)) := by
  field_simp

/-- With p₄ = ks·P2², the share of GeI₄ in the total resistance equals p*/(P2 + p*). -/
theorem product_share_on_equilibrium_curve (P2 H2 H4 ks : ℝ) (hP2 : 0 < P2) (hH2 : 0 < H2) (hH4 : 0 < H4) (hks : 0 < ks) :
    1 / (H4 * ks * P2 ^ 2) / (4 / (H2 * P2) + 1 / (H4 * ks * P2 ^ 2)) = H2 / (4 * H4 * ks) / (P2 + H2 / (4 * H4 * ks)) := by
  field_simp

/-- At fixed P2, the bulk GeI₄ pressure that corresponds to the flux x, p₄ = ks·(P2 − 2·th·x/H2)² − th·x/H4, has the derivative −th·(4·ks·p₂ˢ/H2 + 1/H4) with respect to x. Here p₂ˢ = P2 − 2·th·x/H2 is the GeI₂ pressure at the surface. -/
theorem deriv_bulk_product_pressure_wrt_flux (x P2 H2 H4 ks th : ℝ) (hx : 0 < x) (hP2 : 0 < P2) (hH2 : 0 < H2) (hH4 : 0 < H4)
    (hks : 0 < ks) (hth : 0 < th) :
    deriv (fun x ↦ ks * (P2 - 2 * th * x / H2) ^ 2 - th * x / H4) x = (-th) * (4 * ks * (P2 - 2 * th * x / H2) / H2 + 1 / H4) := by
  have hder : HasDerivAt (fun x ↦ ks * (P2 - 2 * th * x / H2) ^ 2 - th * x / H4) _ x :=
    ((((((hasDerivAt_id' _).const_mul (2 * th)).div_const H2).const_sub P2).fun_pow 2).const_mul ks).fun_sub (((hasDerivAt_id' _).const_mul th).div_const H4)
  rw [hder.deriv]
  ring

/-- The flux H4·ks·P2²/th, at which GeI₄ would leave a surface at pressure ks·P2² for a bulk gas free of it, equals g2/2 times P2/(2p*). Here g2/2 is the deposition flux that the supply of GeI₂ could sustain. -/
theorem product_removal_flux_eq_supply_flux_mul_pressure_ratio (P2 H2 H4 ks th : ℝ) (hP2 : 0 < P2) (hH2 : 0 < H2) (hH4 : 0 < H4) (hks : 0 < ks)
    (hth : 0 < th) :
    H4 * ks * P2 ^ 2 / th = H2 * P2 / th / 2 * P2 / (2 * H2 / (4 * H4 * ks)) := by
  field_simp
  ring

end GermaniumDepositionFromGeiConductanceAnd
